import Mathlib

/-!
# Radial Dirac equations for the ground state of a one-electron ion

An electron is bound to a fixed point nucleus of charge Ze, in units ħ = m = c = 1. For κ = −1, the radial Dirac equations for the large and small components F, G at energy E are

(1 − ζ/r)F − G′ − G/r = EF,
F′ − F/r − (1 + ζ/r)G = EG,

where r is the radius, primes denote d/dr, and ζ = Zα, with α the fine-structure constant. The ground state has E = γ = √(1 − ζ²) and (F, G) = (1, −t)P, with t = ζ/(1 + γ) and P ∝ r^γ·exp(−ζr).

In the theorems, zs is ζ, gs is γ, and dlogP is P′/P. The hypotheses are t > 0, r > 0, gs = (1 − t²)/(1 + t²), zs = 2t/(1 + t²) and dlogP = gs/r − zs. The theorems check both equations algebraically, after division by P.
-/

open Real

namespace RadialDiracEquationsForTheGround

/-- With P′/P = γ/r − ζ, the upper row of the κ = −1 radial Dirac operator applied to (1, −t)P and divided by P equals γ. -/
theorem ground_state_satisfies_upper_radial_dirac_equation (t r gs zs dlogP : ℝ) (ht : 0 < t) (hr : 0 < r) (egs : gs = (1 - t ^ 2) / (1 + t ^ 2))
    (ezs : zs = 2 * t / (1 + t ^ 2)) (edlogP : dlogP = gs / r - zs) :
    1 - zs / r + t * dlogP + t / r = gs := by
  subst edlogP ezs egs
  field_simp
  ring

/-- With P′/P = γ/r − ζ, the lower row of the κ = −1 radial Dirac operator applied to (1, −t)P and divided by P equals −γt, the energy γ times the small-component coefficient −t. -/
theorem ground_state_satisfies_lower_radial_dirac_equation (t r gs zs dlogP : ℝ) (ht : 0 < t) (hr : 0 < r) (egs : gs = (1 - t ^ 2) / (1 + t ^ 2))
    (ezs : zs = 2 * t / (1 + t ^ 2)) (edlogP : dlogP = gs / r - zs) :
    dlogP - 1 / r + (1 + zs / r) * t = (-gs) * t := by
  subst edlogP ezs egs
  field_simp
  ring

end RadialDiracEquationsForTheGround
